import Mathlib

/-!
# Electron barrier in a fully depleted silicon mesa between source and drain

A uniformly doped p-type silicon mesa lies between an n-type source at x = 0 and an n-type drain at x = ls. It is fully depleted, and mobile charge is neglected. The acceptor density is nd, the permittivity ep, the elementary charge qs, and the drain bias vs > 0.

With a = qs·nd/(2·ep), the potential relative to the source edge is phi = −a·x·(ls − x) + vs·x/ls, and the electron energy is U = −qs·phi. The vertex of this energy parabola is at xs = ls/2 − ep·vs/(qs·nd·ls); B is the closed expression for its height, which is the barrier height while xs lies inside the mesa.

For source and drain depletion regions that just touch, ws and wd are their widths, lm = ws + wd is the mesa length, and vm = a·(wd² − ws²) is the drain bias.
-/

open Real

namespace ElectronBarrierInAFullyDepleted

/-- At the drain edge, the potential of the depleted mesa equals the drain bias. -/
theorem potential_at_drain_edge_eq_drain_bias (ls nd ep qs vs : ℝ) (hls : 0 < ls) (hnd : 0 < nd) (hep : 0 < ep) (hqs : 0 < qs)
    (hvs : 0 < vs) :
    (-(qs * nd / (2 * ep))) * ls * (ls - ls) + vs * ls / ls = vs := by
  field_simp
  ring

/-- The derivative of the electron energy with respect to position is zero at xs. -/
theorem deriv_electron_energy_eq_zero_at_vertex (ls nd ep qs vs xs : ℝ) (hls : 0 < ls) (hnd : 0 < nd) (hep : 0 < ep) (hqs : 0 < qs)
    (hvs : 0 < vs) (exs : xs = ls / 2 - ep * vs / (qs * nd * ls)) :
    deriv (fun x ↦ (-qs) * ((-(qs * nd / (2 * ep))) * x * (ls - x) + vs * x / ls)) xs = 0 := by
  subst exs
  have hder : HasDerivAt (fun x ↦ (-qs) * ((-(qs * nd / (2 * ep))) * x * (ls - x) + vs * x / ls)) _ (ls / 2 - ep * vs / (qs * nd * ls)) :=
    ((((hasDerivAt_id' _).const_mul (-(qs * nd / (2 * ep)))).fun_mul ((hasDerivAt_id' _).const_sub ls)).fun_add (((hasDerivAt_id' _).const_mul vs).div_const ls)).const_mul (-qs)
  rw [hder.deriv]
  field_simp
  ring

/-- The electron energy equals qs·a times the difference between xs² and the squared distance from xs. -/
theorem electron_energy_eq_completed_square (x ls nd ep qs vs a phi U xs : ℝ) (hx : 0 < x) (hls : 0 < ls) (hnd : 0 < nd)
    (hep : 0 < ep) (hqs : 0 < qs) (hvs : 0 < vs) (ea : a = qs * nd / (2 * ep))
    (ephi : phi = (-a) * x * (ls - x) + vs * x / ls) (eU : U = (-qs) * phi)
    (exs : xs = ls / 2 - ep * vs / (qs * nd * ls)) :
    U = qs * a * (xs ^ 2 - (x - xs) ^ 2) := by
  subst exs eU ephi ea
  field_simp
  ring

/-- The electron energy at xs equals the closed expression B in terms of doping, mesa length, permittivity and drain bias. -/
theorem electron_energy_at_vertex_eq_barrier_expression (ls nd ep qs vs B xs : ℝ) (hls : 0 < ls) (hnd : 0 < nd) (hep : 0 < ep) (hqs : 0 < qs)
    (hvs : 0 < vs)
    (eB : B = qs ^ 2 * nd * ls ^ 2 / (8 * ep) * (1 - 2 * ep * vs / (qs * nd * ls ^ 2)) ^ 2)
    (exs : xs = ls / 2 - ep * vs / (qs * nd * ls)) :
    (-qs) * ((-(qs * nd / (2 * ep))) * xs * (ls - xs) + vs * xs / ls) = B := by
  subst exs eB
  field_simp
  ring

/-- The electron energy is the sum of a term −qs·a·x² and a term linear in position, which is proportional to the excess of the drain bias over a·ls². -/
theorem electron_energy_eq_split_by_excess_bias (x ls nd ep qs vs a phi U : ℝ) (hx : 0 < x) (hls : 0 < ls) (hnd : 0 < nd) (hep : 0 < ep)
    (hqs : 0 < qs) (hvs : 0 < vs) (ea : a = qs * nd / (2 * ep))
    (ephi : phi = (-a) * x * (ls - x) + vs * x / ls) (eU : U = (-qs) * phi) :
    U = (-qs) * a * x ^ 2 - qs * (vs - a * ls ^ 2) * x / ls := by
  subst eU ephi ea
  field_simp
  ring

/-- When the two depletion regions just touch, the vertex of the energy parabola lies at a distance from the source edge equal to the source depletion width. -/
theorem vertex_position_eq_source_depletion_width_at_touching (nd ep qs ws wd a lm vm : ℝ) (hnd : 0 < nd) (hep : 0 < ep) (hqs : 0 < qs) (hws : 0 < ws)
    (hwd : 0 < wd) (ea : a = qs * nd / (2 * ep)) (elm : lm = ws + wd)
    (evm : vm = a * (wd ^ 2 - ws ^ 2)) :
    lm / 2 - vm / (2 * a * lm) = ws := by
  subst evm elm ea
  field_simp
  ring

/-- The derivative of the vertex position xs with respect to the mesa length, at fixed drain bias and doping, is 1/2 + vs/(2·a·ls²). -/
theorem deriv_vertex_position_wrt_mesa_length (ls nd ep qs vs a : ℝ) (hls : 0 < ls) (hnd : 0 < nd) (hep : 0 < ep) (hqs : 0 < qs)
    (hvs : 0 < vs) (ea : a = qs * nd / (2 * ep)) :
    deriv (fun ls ↦ ls / 2 - ep * vs / (qs * nd * ls)) ls = 1 / 2 + vs / (2 * a * ls ^ 2) := by
  subst ea
  have hder : HasDerivAt (fun ls ↦ ls / 2 - ep * vs / (qs * nd * ls)) _ ls :=
    ((hasDerivAt_id' _).div_const 2).fun_sub ((hasDerivAt_const _ (ep * vs)).fun_div ((hasDerivAt_id' _).const_mul (qs * nd)) (by positivity))
  rw [hder.deriv]
  field_simp
  ring

/-- The derivative of the barrier expression B with respect to the drain bias is −qs·xs/ls. -/
theorem deriv_barrier_expression_wrt_drain_bias (ls nd ep qs vs xs : ℝ) (hls : 0 < ls) (hnd : 0 < nd) (hep : 0 < ep) (hqs : 0 < qs)
    (hvs : 0 < vs) (exs : xs = ls / 2 - ep * vs / (qs * nd * ls)) :
    deriv (fun vs ↦ qs ^ 2 * nd * ls ^ 2 / (8 * ep) * (1 - 2 * ep * vs / (qs * nd * ls ^ 2)) ^ 2) vs = (-qs) * xs / ls := by
  subst exs
  have hder : HasDerivAt (fun vs ↦ qs ^ 2 * nd * ls ^ 2 / (8 * ep) * (1 - 2 * ep * vs / (qs * nd * ls ^ 2)) ^ 2) _ vs :=
    (((((hasDerivAt_id' _).const_mul (2 * ep)).div_const (qs * nd * ls ^ 2)).const_sub 1).fun_pow 2).const_mul (qs ^ 2 * nd * ls ^ 2 / (8 * ep))
  rw [hder.deriv]
  grind

end ElectronBarrierInAFullyDepleted
